import Mathlib

/-!
# Temperature Feedback and Impedance Cancellation in a Current-Driven Memristor

A threshold switch is modelled as a resistor heated by its own current jx. At temperature Tx its resistance is Rx = rx·exp(thx/Tx), where rx is the prefactor and thx the activation energy divided by the Boltzmann constant. The heat capacity is cx, the thermal conductance to ambient gx and the ambient temperature Tax. The number bx is the drop in Joule heating per kelvin at fixed current, divided by gx.

For a general current-driven memristor with one state variable, the small-signal impedance is r + b/(s + a), with s the Laplace variable. Here a is minus the derivative of the state's rate of change with respect to the state, and r is the derivative of voltage with respect to current at fixed state. The factor b is the derivative of voltage with respect to state times that of the state's rate with respect to current. Both a and r are positive.
-/

open Real

namespace TemperatureFeedbackAndImpedanceCancellationIn

/-- At fixed current, the derivative of the switch's rate of temperature change with respect to temperature is −gx·(1 + bx)/cx. -/
theorem deriv_heating_rate_wrt_temperature (Tx jx thx gx cx rx Tax Rx bx : ℝ) (hTx : 0 < Tx) (hjx : 0 < jx) (hthx : 0 < thx)
    (hgx : 0 < gx) (hcx : 0 < cx) (hrx : 0 < rx) (hTax : 0 < Tax)
    (eRx : Rx = rx * exp (thx / Tx)) (ebx : bx = thx * jx ^ 2 * Rx / (gx * Tx ^ 2)) :
    deriv (fun Tx ↦ (jx ^ 2 * (rx * exp (thx / Tx)) - gx * (Tx - Tax)) / cx) Tx = (-gx) * (1 + bx) / cx := by
  subst ebx eRx
  have hder : HasDerivAt (fun Tx ↦ (jx ^ 2 * (rx * exp (thx / Tx)) - gx * (Tx - Tax)) / cx) _ Tx :=
    (((((hasDerivAt_const _ thx).fun_div (hasDerivAt_id' _) (by positivity)).exp.const_mul rx).const_mul (jx ^ 2)).fun_sub (((hasDerivAt_id' _).sub_const Tax).const_mul gx)).div_const cx
  rw [hder.deriv]
  field_simp
  ring

/-- At s = −a·(r + b/a)/r, the part b/(s + a) of the impedance that passes through the state equals −r, provided s + a is nonzero. -/
theorem state_impedance_eq_neg_fixed_state_resistance (a r b : ℝ) (ha : 0 < a) (hr : 0 < r) (hne : (-a) * (r + b / a) / r + a ≠ 0) :
    b / ((-a) * (r + b / a) / r + a) = -r := by
  grind

end TemperatureFeedbackAndImpedanceCancellationIn
